import Mathlib

/-!
# Squeezing a resist under a flat template: filled film, lines and drops

A rigid flat template squeezes an incompressible Newtonian resist (viscosity visc, density dens) against a parallel substrate at constant mean pressure pp. The premises are a thin gap, slow flow, no slip and ambient (zero) pressure at the liquid's edges. The liquid either fills a long strip of width Wd, with x measured across it from the centre line, or lies in separate lines or round drops (square array) of pitch sp, dosed for a final film of thickness gf. The gap is g, its initial value g0, and its value at time tt is gt. Vc is the closing speed; Vfilm, Vline and Vdrop are the closing speeds for film, lines and drops, with formulas taken as hypotheses. Uscale = Vc·Wd/g and Pscale = visc·Uscale·Wd/g² are the units of lateral velocity and pressure for scaling the Navier–Stokes equations.
-/

open Real

namespace SqueezingAResistUnderAFlat

/-- In the lateral momentum equation, the inertial scale dens·Uscale·Vc/g divided by the pressure-gradient scale Pscale/Wd is the Reynolds number dens·Vc·g/visc. -/
theorem lateral_inertia_scale_ratio_eq_reynolds (g Wd Vc visc dens Uscale Pscale : ℝ) (hg : 0 < g) (hWd : 0 < Wd) (hVc : 0 < Vc)
    (hvisc : 0 < visc) (hdens : 0 < dens) (eUscale : Uscale = Vc * Wd / g)
    (ePscale : Pscale = visc * Uscale * Wd / g ^ 2) :
    dens * Uscale * Vc / g / (Pscale / Wd) = dens * Vc * g / visc := by
  subst ePscale eUscale
  field_simp

/-- In the lateral momentum equation, the scale visc·Uscale/Wd² of the viscous term with lateral derivatives, divided by the pressure-gradient scale Pscale/Wd, is the square of the aspect ratio g/Wd. -/
theorem lateral_viscous_scale_ratio_eq_aspect_ratio_sq (g Wd Vc visc Uscale Pscale : ℝ) (hg : 0 < g) (hWd : 0 < Wd) (hVc : 0 < Vc)
    (hvisc : 0 < visc) (eUscale : Uscale = Vc * Wd / g)
    (ePscale : Pscale = visc * Uscale * Wd / g ^ 2) :
    visc * Uscale / Wd ^ 2 / (Pscale / Wd) = (g / Wd) ^ 2 := by
  subst ePscale eUscale
  field_simp

/-- In the momentum equation normal to the plates, the inertial scale dens·Vc²/g divided by the pressure-gradient scale Pscale/g is (g/Wd)² times the Reynolds number. -/
theorem normal_inertia_scale_ratio_eq_aspect_ratio_sq_mul_reynolds (g Wd Vc visc dens Uscale Pscale : ℝ) (hg : 0 < g) (hWd : 0 < Wd) (hVc : 0 < Vc)
    (hvisc : 0 < visc) (hdens : 0 < dens) (eUscale : Uscale = Vc * Wd / g)
    (ePscale : Pscale = visc * Uscale * Wd / g ^ 2) :
    dens * Vc ^ 2 / g / (Pscale / g) = (g / Wd) ^ 2 * dens * Vc * g / visc := by
  subst ePscale eUscale
  field_simp

/-- In the momentum equation normal to the plates, the scale visc·Vc/Wd² of the viscous term with lateral derivatives, divided by the pressure-gradient scale Pscale/g, is (g/Wd)⁴. -/
theorem normal_viscous_lateral_scale_ratio_eq_aspect_ratio_pow_four (g Wd Vc visc Uscale Pscale : ℝ) (hg : 0 < g) (hWd : 0 < Wd) (hVc : 0 < Vc)
    (hvisc : 0 < visc) (eUscale : Uscale = Vc * Wd / g)
    (ePscale : Pscale = visc * Uscale * Wd / g ^ 2) :
    visc * Vc / Wd ^ 2 / (Pscale / g) = (g / Wd) ^ 4 := by
  subst ePscale eUscale
  field_simp

/-- In the momentum equation normal to the plates, the scale visc·Vc/g² of the viscous term with derivatives across the gap, divided by the pressure-gradient scale Pscale/g, is (g/Wd)². -/
theorem normal_viscous_cross_gap_scale_ratio_eq_aspect_ratio_sq (g Wd Vc visc Uscale Pscale : ℝ) (hg : 0 < g) (hWd : 0 < Wd) (hVc : 0 < Vc)
    (hvisc : 0 < visc) (eUscale : Uscale = Vc * Wd / g)
    (ePscale : Pscale = visc * Uscale * Wd / g ^ 2) :
    visc * Vc / g ^ 2 / (Pscale / g) = (g / Wd) ^ 2 := by
  subst ePscale eUscale
  field_simp

/-- The parabolic pressure profile 6·visc·Vc·(Wd²/4 − x²)/g³ is zero at the edge x = Wd/2. -/
theorem film_pressure_vanishes_at_edge (g Wd Vc visc : ℝ) (hg : 0 < g) (hWd : 0 < Wd) (hVc : 0 < Vc) (hvisc : 0 < visc) :
    6 * visc * Vc * (Wd ^ 2 / 4 - (Wd / 2) ^ 2) / g ^ 3 = 0 := by
  ring

/-- At the closing speed Vfilm = pp·g³/(visc·Wd²), the parabolic pressure profile equals (3/2)·pp·(1 − 4x²/Wd²), whatever the gap. -/
theorem film_pressure_profile_independent_of_gap (x g Wd visc pp Vfilm : ℝ) (hg : 0 < g) (hWd : 0 < Wd) (hvisc : 0 < visc) (hpp : 0 < pp)
    (eVfilm : Vfilm = pp * g ^ 3 / (visc * Wd ^ 2)) :
    6 * visc * Vfilm * (Wd ^ 2 / 4 - x ^ 2) / g ^ 3 = 3 * pp * (1 - 4 * x ^ 2 / Wd ^ 2) / 2 := by
  subst eVfilm
  field_simp
  ring

/-- At positive times, the gap gt = g0/√(1 + 2·pp·g0²·tt/(visc·Wd²)) decreases at the rate pp·gt³/(visc·Wd²). -/
theorem thinning_law_satisfies_gap_equation (g0 Wd visc pp tt gt : ℝ) (hg0 : 0 < g0) (hWd : 0 < Wd) (hvisc : 0 < visc) (hpp : 0 < pp)
    (htt : 0 < tt) (egt : gt = g0 / √(1 + tt * 2 * pp * g0 ^ 2 / (visc * Wd ^ 2))) :
    -deriv (fun tt ↦ g0 / √(1 + tt * 2 * pp * g0 ^ 2 / (visc * Wd ^ 2))) tt = pp * gt ^ 3 / (visc * Wd ^ 2) := by
  subst egt
  have hder : HasDerivAt (fun tt ↦ g0 / √(1 + tt * 2 * pp * g0 ^ 2 / (visc * Wd ^ 2))) _ tt :=
    (hasDerivAt_const _ g0).fun_div (((((((hasDerivAt_id' _).mul_const 2).mul_const pp).mul_const (g0 ^ 2)).div_const (visc * Wd ^ 2)).const_add 1).sqrt (by positivity)) (by positivity)
  rw [hder.deriv]
  ring

/-- At the closing speed Vfilm, the Reynolds number dens·Vfilm·g/visc equals dens·pp·g⁴/(visc²·Wd²). -/
theorem film_reynolds_number_proportional_to_gap_pow_four (g Wd visc pp dens Vfilm : ℝ) (hg : 0 < g) (hWd : 0 < Wd) (hvisc : 0 < visc)
    (hpp : 0 < pp) (hdens : 0 < dens) (eVfilm : Vfilm = pp * g ^ 3 / (visc * Wd ^ 2)) :
    dens * Vfilm * g / visc = dens * pp * g ^ 4 / (visc ^ 2 * Wd ^ 2) := by
  subst eVfilm
  ring

/-- With gt given by the film's thinning law, at positive times the ratio g0/gt grows at the rate pp·gt²·(g0/gt)/(visc·Wd²). This is the equation of motion of a plane carried by the gap-averaged velocity, with g0/gt as its position divided by its initial position. -/
theorem inverse_gap_ratio_follows_mean_flow (g0 Wd visc pp tt gt : ℝ) (hg0 : 0 < g0) (hWd : 0 < Wd) (hvisc : 0 < visc) (hpp : 0 < pp)
    (htt : 0 < tt) (egt : gt = g0 / √(1 + tt * 2 * pp * g0 ^ 2 / (visc * Wd ^ 2))) :
    deriv (fun tt ↦ g0 / (g0 / √(1 + tt * 2 * pp * g0 ^ 2 / (visc * Wd ^ 2)))) tt = pp * gt ^ 2 * (g0 / gt) / (visc * Wd ^ 2) := by
  subst egt
  have hder : HasDerivAt (fun tt ↦ g0 / (g0 / √(1 + tt * 2 * pp * g0 ^ 2 / (visc * Wd ^ 2)))) _ tt :=
    (hasDerivAt_const _ g0).fun_div ((hasDerivAt_const _ g0).fun_div (((((((hasDerivAt_id' _).mul_const 2).mul_const pp).mul_const (g0 ^ 2)).div_const (visc * Wd ^ 2)).const_add 1).sqrt (by positivity)) (by positivity)) (by positivity)
  rw [hder.deriv]
  field_simp
  ring

/-- At the closing speed Vline = pp·g⁶/(visc·sp²·gf³), the force per unit length visc·Vline·b³/g³ of a line of width b = sp·gf/g equals its share pp·sp of the load. -/
theorem line_closing_speed_balances_load (g gf visc pp sp Vline : ℝ) (hg : 0 < g) (hgf : 0 < gf) (hvisc : 0 < visc) (hpp : 0 < pp)
    (hsp : 0 < sp) (eVline : Vline = pp * g ^ 6 / (visc * sp ^ 2 * gf ^ 3)) :
    visc * Vline * (sp * gf / g) ^ 3 / g ^ 3 = pp * sp := by
  subst eVline
  field_simp

/-- At the closing speed Vdrop = 2π·pp·g⁵/(3·visc·sp²·gf²), the force 3π·visc·Vdrop·a⁴/(2g³) of a round drop with squared radius a² = sp²·gf/(π·g) equals the load pp·sp² on one cell. -/
theorem drop_closing_speed_balances_load (g gf visc pp sp Vdrop : ℝ) (hg : 0 < g) (hgf : 0 < gf) (hvisc : 0 < visc) (hpp : 0 < pp)
    (hsp : 0 < sp) (eVdrop : Vdrop = 2 * π * pp * g ^ 5 / (3 * visc * sp ^ 2 * gf ^ 2)) :
    3 * π * visc * Vdrop * (sp ^ 2 * gf / (π * g)) ^ 2 / (2 * g ^ 3) = pp * sp ^ 2 := by
  subst eVdrop
  field_simp

end SqueezingAResistUnderAFlat
